import Mathlib

/-!
# End-point eigenvalue average and relaxed-orbital energy for an oxygen vacancy in HfO₂

An oxygen vacancy in HfO₂ is modelled as a fixed core of charge +2e₀ (e₀ is the elementary charge) in a uniform medium of relative permittivity ε, with one orbital holding q electrons. Between the + state (q = 1) and the neutral state (q = 2), q = 1 + n. The orbital eigenvalue is taken as a fourth-order Taylor polynomial in n about n = 1/2: c0 is its value there, and c1, c2, c3, c4 are its first to fourth derivatives in n at that point.

For the trial orbital ∝ exp(−ζr) and electron mass m, let C = e₀²/(4πε₀ε), W = mC²/(2ħ²) and y = ħ²ζ/(mC). The model energy in units of W is q y² − 4q y + (5/16) q² y. The symbol ys is the value of y that minimises this energy, 2 − 5q/32.
-/

open Real

namespace EndPointEigenvalueAverageAndRelaxed

/-- For an orbital eigenvalue that is a fourth-order polynomial in n, the average of its values at n = 0 and n = 1 equals its value at n = 1/2 plus 1/8 of its second derivative and 1/384 of its fourth derivative there. -/
theorem endpoint_average_of_quartic_eigenvalue (c0 c1 c2 c3 c4 : ℝ) :
    (c0 + c1 * (0 - 1 / 2) + c2 * (0 - 1 / 2) ^ 2 / 2 + c3 * (0 - 1 / 2) ^ 3 / 6 + c4 * (0 - 1 / 2) ^ 4 / 24 + (c0 + c1 * (1 - 1 / 2) + c2 * (1 - 1 / 2) ^ 2 / 2 + c3 * (1 - 1 / 2) ^ 3 / 6 + c4 * (1 - 1 / 2) ^ 4 / 24)) / 2 = c0 + c2 / 8 + c4 / 384 := by
  ring

/-- For q > 0 and y = ys = 2 − 5q/32, the model energy in units of W equals −q ys². -/
theorem model_energy_at_relaxed_orbital (q ys : ℝ) (hq : 0 < q) (eys : ys = 2 - 5 * q / 32) :
    q * ys ^ 2 - 4 * q * ys + 5 * q ^ 2 * ys / 16 = (-q) * ys ^ 2 := by
  subst eys
  ring

end EndPointEigenvalueAverageAndRelaxed
